import Mathlib

/-!
# Contaminant suppression by a dynamic gas lock

A dilute contaminant from a resist (x = 0) diffuses along a tube of length L towards the optics (x = L), with uniform diffusivity D, against argon of uniform velocity −u. The state is steady. The contaminant's number density n is n0 at the resist and zero at the optics. Its flux towards the optics is −D·dn/dx − u·n; prof is the density at x, Jx the leak flux, and D·n0/L the still-gas leak.

In a random-walk model with step length a, wp and wm are the hop rates towards the optics and the resist, respectively.

The balance of a pumped resist chamber is G = s·n0 + q·y·n0. Here G is the emission rate and s the pumping speed, both per unit tube cross-section, q = D/L, and y is the suppression factor (leak over still-gas leak at equal n0).
-/

open Real

namespace ContaminantSuppressionByADynamicGas

/-- For the density profile n(x) = n0·(exp(u(L − x)/D) − 1)/(exp(uL/D) − 1), the flux −D·dn/dx − u·n equals u·n0/(exp(uL/D) − 1) at every x > 0. -/
theorem density_profile_carries_constant_flux (x L D u n0 Jx prof : ℝ) (hx : 0 < x) (hL : 0 < L) (hD : 0 < D) (hu : 0 < u)
    (hn0 : 0 < n0) (hne : exp (u * L / D) - 1 ≠ 0)
    (eJx : Jx = u * n0 / (exp (u * L / D) - 1))
    (eprof : prof = n0 * (exp (u * (L - x) / D) - 1) / (exp (u * L / D) - 1)) :
    (-D) * deriv (fun x ↦ n0 * (exp (u * (L - x) / D) - 1) / (exp (u * L / D) - 1)) x - u * prof = Jx := by
  subst eprof eJx
  have hder : HasDerivAt (fun x ↦ n0 * (exp (u * (L - x) / D) - 1) / (exp (u * L / D) - 1)) _ x :=
    ((((((hasDerivAt_id' _).const_sub L).const_mul u).div_const D).exp.sub_const 1).const_mul n0).div_const (exp (u * L / D) - 1)
  rw [hder.deriv]
  field_simp
  ring

/-- The density profile takes the value n0 at the resist end, x = 0. -/
theorem density_profile_eq_n0_at_resist (L D u n0 : ℝ) (hL : 0 < L) (hD : 0 < D) (hu : 0 < u) (hn0 : 0 < n0)
    (hne : exp (u * L / D) - 1 ≠ 0) :
    n0 * (exp (u * (L - 0) / D) - 1) / (exp (u * L / D) - 1) = n0 := by
  field_simp
  ring

/-- The density profile is zero at the optics end, x = L. -/
theorem density_profile_vanishes_at_optics (L D u n0 : ℝ) (hL : 0 < L) (hD : 0 < D) (hu : 0 < u) (hn0 : 0 < n0)
    (hne : exp (u * L / D) - 1 ≠ 0) :
    n0 * (exp (u * (L - L) / D) - 1) / (exp (u * L / D) - 1) = 0 := by
  norm_num

/-- The leak u·n0/(exp(uL/D) − 1) divided by the still-gas leak D·n0/L equals Pe/(exp(Pe) − 1), where Pe = uL/D is the Péclet number. -/
theorem suppression_factor_in_terms_of_peclet_number (L D u n0 Jx : ℝ) (hL : 0 < L) (hD : 0 < D) (hu : 0 < u) (hn0 : 0 < n0)
    (hne : exp (u * L / D) - 1 ≠ 0) (eJx : Jx = u * n0 / (exp (u * L / D) - 1)) :
    Jx / (D * n0 / L) = u * L / D / (exp (u * L / D) - 1) := by
  subst eJx
  field_simp

/-- With the hop rates wp = D/a² − u/(2a) and wm = D/a² + u/(2a), the mean displacement per unit time, a·(wp − wm), equals the argon velocity −u. -/
theorem hop_rates_give_argon_drift (D u a wm wp : ℝ) (hD : 0 < D) (hu : 0 < u) (ha : 0 < a)
    (ewm : wm = D / a ^ 2 + u / (2 * a)) (ewp : wp = D / a ^ 2 - u / (2 * a)) :
    a * (wp - wm) = -u := by
  subst ewp ewm
  field_simp
  ring

/-- At equal emission rate and pumping speed, the leak with flow, G·q·y/(s + q·y), divided by the leak in still gas, G·q/(s + q), equals y·(s + q)/(s + q·y). -/
theorem leak_ratio_with_pumped_resist_chamber (y G s q : ℝ) (hy : 0 < y) (hG : 0 < G) (hs : 0 < s) (hq : 0 < q) :
    G * q * y / (s + q * y) / (G * q / (s + q)) = y * (s + q) / (s + q * y) := by
  field_simp

end ContaminantSuppressionByADynamicGas
